import Mathlib

/-!
# Decay of the boosted channel potential in an inhibited NAND string

A boosted, isolated NAND channel lies above a grounded p-well. It is uniform, one-dimensional and holds electrons throughout; gate voltage and stored cell charge are constant. The abrupt depletion layer has fully ionized doping Nₐ and permittivity ε. The only leakage is generation throughout this layer at rate nᵢ/τ per volume (intrinsic density nᵢ, lifetime τ); the channel collects every electron.

The variable y is the square root of the surface band bending: y² = V + ψ, with channel potential V and constant ψ. Further, cs is the gate capacitance per area, vg the gate voltage minus the flat-band voltage, ks = √(2qεNₐ), and gs = (q·nᵢ/τ)·√(2ε/(qNₐ)), with elementary charge q. Per area, ks·y is the depletion charge magnitude, gs·y the generation current, and Q = cs·(vg − y²) − ks·y the electron charge magnitude. The balance dQ/dt = gs·y gives the decay rate −dV/dt = 2·gs·y²/(ks + 2·cs·y).
-/

open Real

namespace DecayOfTheBoostedChannelPotential

/-- For positive y, cs, ks and vg, the derivative of the channel's electron charge per area, cs·(vg − y²) − ks·y, with respect to y, the square root of the band bending, is −(2·cs·y + ks). -/
theorem deriv_electron_charge_wrt_sqrt_band_bending (y cs ks vg : ℝ) (hy : 0 < y) (hcs : 0 < cs) (hks : 0 < ks) (hvg : 0 < vg) :
    deriv (fun y ↦ cs * (vg - y ^ 2) - ks * y) y = -(2 * cs * y + ks) := by
  have hder : HasDerivAt (fun y ↦ cs * (vg - y ^ 2) - ks * y) _ y :=
    ((((hasDerivAt_id' _).fun_pow 2).const_sub vg).const_mul cs).fun_sub ((hasDerivAt_id' _).const_mul ks)
  rw [hder.deriv]
  ring

/-- For positive y, cs, ks and gs, the derivative of the channel potential's decay rate, 2·gs·y²/(ks + 2·cs·y), with respect to y is 4·gs·y·(ks + cs·y)/(ks + 2·cs·y)². -/
theorem deriv_decay_rate_wrt_sqrt_band_bending (y cs ks gs : ℝ) (hy : 0 < y) (hcs : 0 < cs) (hks : 0 < ks) (hgs : 0 < gs) :
    deriv (fun y ↦ 2 * gs * y ^ 2 / (ks + 2 * cs * y)) y = 4 * gs * y * (ks + cs * y) / (ks + 2 * cs * y) ^ 2 := by
  have hder : HasDerivAt (fun y ↦ 2 * gs * y ^ 2 / (ks + 2 * cs * y)) _ y :=
    (((hasDerivAt_id' _).fun_pow 2).const_mul (2 * gs)).fun_div (((hasDerivAt_id' _).const_mul (2 * cs)).const_add ks) (by positivity)
  rw [hder.deriv]
  ring

end DecayOfTheBoostedChannelPotential
